import Mathlib

/-!
# Capillary filling of a cylindrical pore by the Lucas–Washburn law

A melt of constant viscosity eta and surface tension gam is drawn by capillarity into a straight cylindrical pore of radius r and length h. It meets the pore wall at a constant contact angle below 90°, whose cosine is ct. The melt is an incompressible Newtonian liquid that does not slip at the wall, and a layer of it covers the pore mouth throughout. The gas pressure is the same ahead of the meniscus and above the layer. Inertia and weight of the melt, drag in the gas and viscous losses outside the pore are left out.

The time t is counted from the moment the melt enters the pore. Z is the length of the melt column at time t, measured from the pore mouth and given by the Lucas–Washburn law Z = √(gam·r·ct·t/(2·eta)). The time for filling the whole pore is tf = 2·eta·h²/(gam·r·ct).
-/

open Real

namespace CapillaryFillingOfACylindricalPore

/-- For a melt column that follows the Lucas–Washburn law, the column length times the speed of the meniscus equals gam·r·ct/(4·eta) at every positive time. -/
theorem lucas_washburn_length_mul_speed (r eta gam ct t Z : ℝ) (hr : 0 < r) (heta : 0 < eta) (hgam : 0 < gam) (hct : 0 < ct)
    (ht : 0 < t) (eZ : Z = √(gam * r * ct * t / (2 * eta))) :
    Z * deriv (fun t ↦ √(gam * r * ct * t / (2 * eta))) t = gam * r * ct / (4 * eta) := by
  subst eZ
  have hder : HasDerivAt (fun t ↦ √(gam * r * ct * t / (2 * eta))) _ t :=
    (((hasDerivAt_id' _).const_mul (gam * r * ct)).div_const (2 * eta)).sqrt (by positivity)
  rw [hder.deriv]
  field_simp
  ring

/-- At a quarter of the filling time, the square of the column length given by the Lucas–Washburn law is h²/4, so the melt has reached half the depth of the pore. -/
theorem half_depth_at_quarter_filling_time (r h eta gam ct tf : ℝ) (hr : 0 < r) (hh : 0 < h) (heta : 0 < eta) (hgam : 0 < gam)
    (hct : 0 < ct) (etf : tf = 2 * eta * h ^ 2 / (gam * r * ct)) :
    (√(gam * r * ct * (tf / 4) / (2 * eta))) ^ 2 = h ^ 2 / 4 := by
  subst etf
  field_simp
  rw [Real.sq_sqrt (by positivity)]
  ring

end CapillaryFillingOfACylindricalPore
